import Mathlib

/-!
# Nuclear-size shift of ns levels: the interior potential and the R² law

An electron is bound to an infinitely heavy, uniformly charged spherical nucleus of charge Ze. Units are ħ = m = c = 1, with m the electron mass. Rs is the radius of the sphere (not its rms radius), r is the electron's distance from the centre, a = Zα with α the fine-structure constant, and n is the principal quantum number, treated as a positive real. Inside the nucleus the potential energy is −(a/Rs)(3 − (r/Rs)²)/2.

For 0 < a < √3/2 and small Rs, the Dirac equation gives the leading upward shift of an ns level as (a²/(10n))·(2a·Rs/n)^(2γ)·Φ, where γ = √(1 − a²) and Φ is independent of Rs. In the nonrelativistic limit a → 0, both γ and Φ tend to 1. These results are taken as given; the theorems check one calculus step and one algebra step.
-/

open Real

namespace NuclearSizeShiftOfNsLevels

/-- At fixed r, the derivative of the interior potential energy −(a/Rs)(3 − (r/Rs)²)/2 with respect to the nuclear radius Rs is 3a(1 − (r/Rs)²)/(2Rs²). -/
theorem interior_potential_deriv_wrt_nuclear_radius (r Rs a : ℝ) (hr : 0 < r) (hRs : 0 < Rs) (ha : 0 < a) :
    deriv (fun Rs ↦ (-(a / Rs)) * (3 - (r / Rs) ^ 2) / 2) Rs = 3 * a * (1 - (r / Rs) ^ 2) / (2 * Rs ^ 2) := by
  have hder : HasDerivAt (fun Rs ↦ (-(a / Rs)) * (3 - (r / Rs) ^ 2) / 2) _ Rs :=
    (((hasDerivAt_const _ a).fun_div (hasDerivAt_id' _) (by positivity)).fun_neg.fun_mul ((((hasDerivAt_const _ r).fun_div (hasDerivAt_id' _) (by positivity)).fun_pow 2).const_sub 3)).div_const 2
  rw [hder.deriv]
  ring

/-- With the exponent 2γ set to 2 and the factor Φ set to 1, the power-law expression for the ns level shift equals 2a⁴Rs²/(5n³). -/
theorem power_law_at_exponent_two_eq_radius_squared_law (Rs a n : ℝ) (hRs : 0 < Rs) (ha : 0 < a) (hn : 0 < n) :
    a ^ 2 / (10 * n) * (2 * a * Rs / n) ^ 2 = 2 * a ^ 4 * Rs ^ 2 / (5 * n ^ 3) := by
  ring

end NuclearSizeShiftOfNsLevels
